import Mathlib

/-!
# Singlet and triplet term spacings of the N⁺ 2p3p configuration

The configuration 1s²2s²2p3p of N⁺ is treated with a nonrelativistic, spin-independent Hamiltonian and one set of orthonormal central-field orbitals. The energies of the terms ¹S, ³S, ¹P, ³P, ¹D, ³D are s1, s3, p1, p3, d1, d3, measured from the common constant contributed by the core and the one-electron energies. In terms of the 2p–3p radial Slater integrals Fᵏ (direct) and Gᵏ (exchange), f0 = F⁰, f2 = F²/25, g0 = G⁰ and g2 = G²/25, where superscripts label the multipole. These four are assumed positive. The theorems take the following term energies as hypotheses, with upper signs for singlets and lower signs for triplets, and draw algebraic consequences:

S: f0 + 10·f2 ± (g0 + 10·g2)
P: f0 − 5·f2 ∓ (g0 − 5·g2)
D: f0 + f2 ± (g0 + g2)
-/

open Real

namespace SingletAndTripletTermSpacingsOf

/-- For the unweighted means of the singlet and triplet energies, the ratio of the S − D spacing to the D − P spacing (assumed nonzero) is 3/2. The ratio is written with singlet-plus-triplet sums, each twice the mean. -/
theorem unweighted_mean_spacing_ratio_eq_three_halves (f0 f2 g0 g2 d1 d3 p1 p3 s1 s3 : ℝ) (hf0 : 0 < f0) (hf2 : 0 < f2) (hg0 : 0 < g0)
    (hg2 : 0 < g2) (hne : d1 + d3 - (p1 + p3) ≠ 0) (ed1 : d1 = f0 + f2 + (g0 + g2))
    (ed3 : d3 = f0 + f2 - (g0 + g2)) (ep1 : p1 = f0 - 5 * f2 - (g0 - 5 * g2))
    (ep3 : p3 = f0 - 5 * f2 + (g0 - 5 * g2)) (es1 : s1 = f0 + 10 * f2 + (g0 + 10 * g2))
    (es3 : s3 = f0 + 10 * f2 - (g0 + 10 * g2)) :
    (s1 + s3 - (d1 + d3)) / (d1 + d3 - (p1 + p3)) = 3 / 2 := by
  subst es3 es1 ep3 ep1 ed3 ed1
  grind

/-- For the means with spin weights 1 and 3, (singlet + 3·triplet)/4, the S − D spacing minus 3/2 times the D − P spacing equals (3/2)(g0 − 5·g2). -/
theorem spin_weighted_mean_spacing_deviation (f0 f2 g0 g2 d1 d3 p1 p3 s1 s3 : ℝ) (hf0 : 0 < f0) (hf2 : 0 < f2) (hg0 : 0 < g0)
    (hg2 : 0 < g2) (ed1 : d1 = f0 + f2 + (g0 + g2)) (ed3 : d3 = f0 + f2 - (g0 + g2))
    (ep1 : p1 = f0 - 5 * f2 - (g0 - 5 * g2)) (ep3 : p3 = f0 - 5 * f2 + (g0 - 5 * g2))
    (es1 : s1 = f0 + 10 * f2 + (g0 + 10 * g2)) (es3 : s3 = f0 + 10 * f2 - (g0 + 10 * g2)) :
    (s1 + 3 * s3 - (d1 + 3 * d3)) / 4 - 3 / 2 * (d1 + 3 * d3 - (p1 + 3 * p3)) / 4 = 3 / 2 * (g0 - 5 * g2) := by
  subst es3 es1 ep3 ep1 ed3 ed1
  ring

end SingletAndTripletTermSpacingsOf
